import Mathlib

/-!
# Supply voltage and delay in parallel digital filters

A digital filter with one arithmetic unit is replaced by n identical units that share the work at unchanged total throughput. Each unit then has n times the original time for one output, and the supply voltage is lowered until it just finishes in that time. The transistors follow a square law with threshold voltage vt (a magnitude). At supply voltage us, the delay of a unit is a constant times the voltage factor us/(us − vt)².

With a for the ratio of threshold voltage to original supply voltage, the ratio of reduced to original supply voltage is a + (1 − a)²/(2n) · (1 + √(1 + 4na/(1 − a)²)).
-/

open Real

namespace SupplyVoltageAndDelayInParallel

/-- The derivative of the delay's voltage factor us/(us − vt)² with respect to the supply voltage us is −(us + vt)/(us − vt)³. -/
theorem deriv_delay_voltage_factor (vt us : ℝ) (hvt : 0 < vt) (hus : 0 < us) (hne : (us - vt) ^ 2 ≠ 0)
    (hne1 : (us - vt) ^ 3 ≠ 0) :
    deriv (fun us ↦ us / (us - vt) ^ 2) us = (-(us + vt)) / (us - vt) ^ 3 := by
  have hder : HasDerivAt (fun us ↦ us / (us - vt) ^ 2) _ us :=
    (hasDerivAt_id' _).fun_div (((hasDerivAt_id' _).sub_const vt).fun_pow 2) hne
  rw [hder.deriv]
  grind

/-- For zero threshold voltage (a = 0), the formula for the ratio of reduced to original supply voltage gives 1/n. -/
theorem supply_ratio_at_zero_threshold (n : ℝ) (hn : 0 < n) :
    0 + 1 ^ 2 / (2 * n) * (1 + √(1 + 4 * n * 0 / 1 ^ 2)) = 1 / n := by
  simp
  ring

end SupplyVoltageAndDelayInParallel
